import Mathlib

/-!
# Level spacing and direct relativistic shift of a valence ns level

One valence ns electron moves around a point nucleus of charge Z in a frozen-core central potential, equal to −za/r outside the core; za is the ion's charge plus one. Atomic units are used, α is the fine-structure constant, and Zα < 1. Near the nucleus, screening and binding energy are neglected; farther out, the motion is nonrelativistic and semiclassical (WKB). The quantum defect is taken as constant.

Measured from the ionisation threshold, a level then has the Rydberg energy −za²/(2s²), where s is the effective quantum number, with the quantum defect already subtracted. The Schrödinger level has s = v. Relativity advances the wave's phase by π·dl, with dl = 1 − √(1 − (Zα)²), so the Dirac level has s = v − dl. The direct relativistic shift is the Dirac energy minus the Schrödinger energy. The theorems take these energy expressions as given.
-/

open Real

namespace LevelSpacingAndDirectRelativisticShift

/-- For positive za and s, the derivative of the Rydberg energy −za²/(2s²) with respect to the effective quantum number s, the local level spacing, is za²/s³. -/
theorem rydberg_energy_derivative (za s : ℝ) (hza : 0 < za) (hs : 0 < s) :
    deriv (fun s ↦ (-za ^ 2) / (2 * s ^ 2)) s = za ^ 2 / s ^ 3 := by
  have hder : HasDerivAt (fun s ↦ (-za ^ 2) / (2 * s ^ 2)) _ s :=
    (hasDerivAt_const _ (-za ^ 2)).fun_div (((hasDerivAt_id' _).fun_pow 2).const_mul 2) (by positivity)
  rw [hder.deriv]
  field_simp
  ring

/-- For positive za, v and dl with v ≠ dl, the Dirac energy −za²/(2(v − dl)²) minus the Schrödinger energy −za²/(2v²) equals −za²·dl·(2v − dl)/(2v²(v − dl)²). -/
theorem direct_relativistic_shift_closed_form (za v dl : ℝ) (hza : 0 < za) (hv : 0 < v) (hdl : 0 < dl) (hne : 2 * (v - dl) ^ 2 ≠ 0)
    (hne1 : 2 * v ^ 2 * (v - dl) ^ 2 ≠ 0) :
    (-za ^ 2) / (2 * (v - dl) ^ 2) + za ^ 2 / (2 * v ^ 2) = (-za ^ 2) * dl * (2 * v - dl) / (2 * v ^ 2 * (v - dl) ^ 2) := by
  grind

end LevelSpacingAndDirectRelativisticShift
